import Mathlib

/-!
# The reduced radial coordinate for precursor transport in flow between two discs

A central nozzle feeds a volume flow Qs of gas between two fixed discs a distance hs apart. The gas is isothermal and incompressible, has kinematic viscosity nus, and carries a dilute precursor of diffusivity Ds. The flow is laminar, axisymmetric and developed. One disc is inert up to the radius ra and consumes the precursor beyond it; the other is inert. At radius rr, the radial velocity averaged over the gap is U = Qs/(2π·rr·hs). Without inertia and radial diffusion, the precursor balance equates radial convection with diffusion across the gap. It is made dimensionless with the reduced radial coordinate ξ = π·Ds·(rr² − ra²)/(Qs·hs), written xis. The group ε = Qs·hs/(2π·nus·rr²) measures the inertia of the flow. The quantities Ds, Qs, hs, nus, rr and ra are positive.
-/

open Real

namespace TheReducedRadialCoordinateForPrecursor

/-- The mean radial velocity U times the derivative of the reduced coordinate ξ with respect to the radius rr equals Ds/hs², the rate of diffusion across the gap. -/
theorem mean_velocity_mul_deriv_reduced_coordinate_eq_diffusion_rate (Ds Qs hs rr ra : ℝ) (hDs : 0 < Ds) (hQs : 0 < Qs) (hhs : 0 < hs) (hrr : 0 < rr)
    (hra : 0 < ra) :
    Qs / (2 * π * rr * hs) * deriv (fun rr ↦ π * Ds * (rr ^ 2 - ra ^ 2) / (Qs * hs)) rr = Ds / hs ^ 2 := by
  have hder : HasDerivAt (fun rr ↦ π * Ds * (rr ^ 2 - ra ^ 2) / (Qs * hs)) _ rr :=
    ((((hasDerivAt_id' _).fun_pow 2).sub_const (ra ^ 2)).const_mul (π * Ds)).div_const (Qs * hs)
  rw [hder.deriv]
  field_simp
  ring

/-- The product of the inertia group ε and the reduced coordinate ξ equals (Ds/(2·nus))·(1 − ra²/rr²), which contains neither the volume flow Qs nor the gap width hs. -/
theorem inertia_group_mul_reduced_coordinate_independent_of_flow_and_gap (Ds Qs hs nus rr ra xis : ℝ) (hDs : 0 < Ds) (hQs : 0 < Qs) (hhs : 0 < hs)
    (hnus : 0 < nus) (hrr : 0 < rr) (hra : 0 < ra)
    (exis : xis = π * Ds * (rr ^ 2 - ra ^ 2) / (Qs * hs)) :
    Qs * hs / (2 * π * nus * rr ^ 2) * xis = Ds / (2 * nus) * (1 - ra ^ 2 / rr ^ 2) := by
  subst exis
  field_simp

end TheReducedRadialCoordinateForPrecursor
